import Mathlib

/-!
# Schottky contact with a Gaussian distribution of barrier heights

A Schottky contact conducts by thermionic emission through parallel elements whose barriers ph (in volts) are Gaussian with mean phm and standard deviation sg. At bias vb, phm = pm0 + ra·vb and sg² = sg0² + rb·vb, with temperature-independent pm0, sg0, ra, rb. The thermal voltage is vt = kT/q; bb = 1/vt and xx = 1/(2·vt). An element's standard score z = (ph − phm)/sg is assumed independent of bias.

The apparent barrier is that of a uniform contact carrying the same current. Taken as given are its zero-bias value pm0 − sg0²·xx, the inverse ideality factor 1/n = 1 − ra + rb·xx, and the Richardson curve ln(Js/(A*T²)) = −bb·(pm0 − sg0²·bb/2), with Js the saturation current density and A* the Richardson constant. The theorems assume all variables except ph and z positive, including ra and rb.
-/

open Real

namespace SchottkyContactWithAGaussianDistribution

/-- The exponent of the Gaussian barrier distribution times the emission factor exp(−ph/vt), with its sign reversed, is a square centred at ph = phm − sg²/vt plus the term (phm − sg²/(2·vt))/vt, which does not contain ph. -/
theorem emission_exponent_completed_square (ph phm sg vt : ℝ) (hphm : 0 < phm) (hsg : 0 < sg) (hvt : 0 < vt) :
    (ph - phm) ^ 2 / (2 * sg ^ 2) + ph / vt = (ph - phm + sg ^ 2 / vt) ^ 2 / (2 * sg ^ 2) + (phm - sg ^ 2 / (2 * vt)) / vt := by
  field_simp
  ring

/-- For an element of fixed standard score z, one minus the bias derivative of its barrier, which is its local inverse ideality factor, equals 1 − ra − z·rb/(2·sg), where sg = √(sg0² + rb·vb). -/
theorem local_inverse_ideality_factor (z vb pm0 sg0 ra rb : ℝ) (hvb : 0 < vb) (hpm0 : 0 < pm0) (hsg0 : 0 < sg0) (hra : 0 < ra)
    (hrb : 0 < rb) :
    1 - deriv (fun vb ↦ pm0 + ra * vb + z * √(sg0 ^ 2 + rb * vb)) vb = 1 - ra - z * rb / (2 * √(sg0 ^ 2 + rb * vb)) := by
  have hder : HasDerivAt (fun vb ↦ pm0 + ra * vb + z * √(sg0 ^ 2 + rb * vb)) _ vb :=
    (((hasDerivAt_id' _).const_mul ra).const_add pm0).fun_add (((((hasDerivAt_id' _).const_mul rb).const_add (sg0 ^ 2)).sqrt (by positivity)).const_mul z)
  rw [hder.deriv]
  ring

/-- With 1/n = 1 − ra + rb·xx, the expression pm0 − (sg0²/rb)·(1/n − 1 + ra), linear in 1/n, equals the zero-bias apparent barrier pm0 − sg0²·xx. -/
theorem apparent_barrier_linear_in_inverse_ideality (pm0 sg0 ra rb xx : ℝ) (hpm0 : 0 < pm0) (hsg0 : 0 < sg0) (hra : 0 < ra) (hrb : 0 < rb)
    (hxx : 0 < xx) :
    pm0 - sg0 ^ 2 / rb * (1 - ra + rb * xx - 1 + ra) = pm0 - sg0 ^ 2 * xx := by
  field_simp
  ring

/-- The activation barrier, minus the slope of the Richardson curve with respect to bb, equals pm0 − sg0²·bb. -/
theorem activation_barrier_from_richardson_slope (pm0 sg0 bb : ℝ) (hpm0 : 0 < pm0) (hsg0 : 0 < sg0) (hbb : 0 < bb) :
    -deriv (fun bb ↦ (-bb) * (pm0 - sg0 ^ 2 * bb / 2)) bb = pm0 - sg0 ^ 2 * bb := by
  have hder : HasDerivAt (fun bb ↦ (-bb) * (pm0 - sg0 ^ 2 * bb / 2)) _ bb :=
    (hasDerivAt_id' _).fun_neg.fun_mul ((((hasDerivAt_id' _).const_mul (sg0 ^ 2)).div_const 2).const_sub pm0)
  rw [hder.deriv]
  ring

/-- The tangent at bb to the Richardson curve ln(Js/(A*T²)) meets the axis bb = 0 at the value −sg0²·bb²/2. -/
theorem richardson_tangent_intercept (pm0 sg0 bb : ℝ) (hpm0 : 0 < pm0) (hsg0 : 0 < sg0) (hbb : 0 < bb) :
    (-bb) * (pm0 - sg0 ^ 2 * bb / 2) - bb * deriv (fun bb ↦ (-bb) * (pm0 - sg0 ^ 2 * bb / 2)) bb = (-sg0 ^ 2) * bb ^ 2 / 2 := by
  have hder : HasDerivAt (fun bb ↦ (-bb) * (pm0 - sg0 ^ 2 * bb / 2)) _ bb :=
    (hasDerivAt_id' _).fun_neg.fun_mul ((((hasDerivAt_id' _).const_mul (sg0 ^ 2)).div_const 2).const_sub pm0)
  rw [hder.deriv]
  ring

end SchottkyContactWithAGaussianDistribution
